import Mathlib

/-!
# Layer balance, Cs⁺ association and composition from MCs⁺ ratios in InGaN

InₓGa₁₋ₓN is sputtered under caesium bombardment, and neutral atoms M (In or Ga) join Cs⁺ to form MCs⁺ ions.

The altered surface layer holds Nlayer atoms of M per area at time t, and L0 at t = 0. The bulk has host atom density nd and atomic fraction cM of M among the host atoms; the surface recedes at speed v. The sputtered flux of M is taken as lam · Nlayer.

Above the surface, Jz is the flux of free Cs⁺ at height z, in scaled units. A single neutral species binds Cs⁺, with flux Jz − 1 and association coefficient 7/10.

The measured count-rate ratio InCs⁺/GaCs⁺ is r = Kc · x/(1 − x), with constant factor Kc, so the indium fraction is x = r/(Kc + r).
-/

open Real

namespace LayerBalanceCsAssociationAndComposition

/-- The given exponential time course of the layer content Nlayer satisfies the balance equation: its time derivative is the supply from the bulk, nd · cM · v, minus the sputtered flux, lam · Nlayer. -/
theorem layer_content_satisfies_sputter_balance (t lam nd v cM L0 Nlayer : ℝ) (ht : 0 < t) (hlam : 0 < lam) (hnd : 0 < nd) (hv : 0 < v)
    (hcM : 0 < cM) (hL0 : 0 < L0)
    (eNlayer : Nlayer = nd * cM * v / lam + (L0 - nd * cM * v / lam) * exp ((-lam) * t)) :
    deriv (fun t ↦ nd * cM * v / lam + (L0 - nd * cM * v / lam) * exp ((-lam) * t)) t = nd * cM * v - lam * Nlayer := by
  subst eNlayer
  have hder : HasDerivAt (fun t ↦ nd * cM * v / lam + (L0 - nd * cM * v / lam) * exp ((-lam) * t)) _ t :=
    (((hasDerivAt_id' _).const_mul (-lam)).exp.const_mul (L0 - nd * cM * v / lam)).const_add (nd * cM * v / lam)
  rw [hder.deriv]
  field_simp
  ring

/-- The given Cs⁺ flux Jz satisfies the association equation: its derivative with respect to height z is −7/10 times the product of the Cs⁺ flux Jz and the neutral flux Jz − 1. -/
theorem cesium_ion_flux_satisfies_association_equation (z Jz : ℝ) (hz : 0 < z) (hne : 1 - exp ((-7) * z / 10) / 2 ≠ 0)
    (eJz : Jz = 1 / (1 - exp ((-7) * z / 10) / 2)) :
    deriv (fun z ↦ 1 / (1 - exp ((-7) * z / 10) / 2)) z = (-7) / 10 * Jz * (Jz - 1) := by
  subst eJz
  have hder : HasDerivAt (fun z ↦ 1 / (1 - exp ((-7) * z / 10) / 2)) _ z :=
    (hasDerivAt_const _ 1).fun_div (((((hasDerivAt_id' _).const_mul (-7)).div_const 10).exp.div_const 2).const_sub 1) hne
  rw [hder.deriv]
  grind

/-- At fixed Kc, r times the derivative of ln x with respect to r equals 1 − x, where x = r/(Kc + r) is the indium fraction. -/
theorem log_sensitivity_of_indium_fraction_to_ratio (r Kc : ℝ) (hr : 0 < r) (hKc : 0 < Kc) :
    r * deriv (fun r ↦ log (r / (Kc + r))) r = 1 - r / (Kc + r) := by
  have hder : HasDerivAt (fun r ↦ log (r / (Kc + r))) _ r :=
    ((hasDerivAt_id' _).fun_div ((hasDerivAt_id' _).const_add Kc) (by positivity)).log (by positivity)
  rw [hder.deriv]
  field_simp

end LayerBalanceCsAssociationAndComposition
